import Mathlib

/-!
# Mean drift and variance coefficient for dimerisation in a nanopore

A well-mixed pore of volume Vol holds n monomers, at concentration x = n/Vol. Monomers enter singly at a constant rate J. Dimerisation occurs at the rate kk·n(n−1)/Vol, where kk is the rate constant, and each event removes two monomers. The concentration ph is the fixed point of the rate equation dx/dt = a₁(x) = J/Vol − 2·kk·x². Thus J = 2·kk·ph²·Vol and a₁(x) = 2·kk·(ph² − x²). The jump rates, weighted by the squared jump sizes and divided by Vol, sum at leading order to the diffusion coefficient a₂(x) = J/Vol + 4·kk·x². The expansion in 1/Vol at fixed J/Vol, taken as given here, yields the leading stationary variance of x as s₂/Vol, with s₂ = −a₂(ph)/(2a₁′(ph)), where the prime denotes the derivative with respect to x. The quantities x, kk, ph and Vol are positive.
-/

open Real

namespace MeanDriftAndVarianceCoefficientFor

/-- The drift of the monomer number, J − 2·kk·n(n−1)/Vol with J = 2·kk·ph²·Vol and n = Vol·x, equals the rate-equation term Vol·a₁(x) plus the correction 2·kk·x. -/
theorem monomer_drift_eq_rate_equation_term_plus_correction (x kk ph Vol : ℝ) (hx : 0 < x) (hkk : 0 < kk) (hph : 0 < ph) (hVol : 0 < Vol) :
    2 * kk * ph ^ 2 * Vol - 2 * kk * (Vol * x) * (Vol * x - 1) / Vol = Vol * 2 * kk * (ph ^ 2 - x ^ 2) + 2 * kk * x := by
  field_simp
  ring

/-- With a₂(ph) = 2·kk·ph² + 4·kk·ph² and a nonzero slope a₁′(ph), the variance coefficient s₂ = −a₂(ph)/(2a₁′(ph)) equals 3·ph/4. -/
theorem variance_coefficient_eq_three_quarters_fixed_point (kk ph : ℝ) (hkk : 0 < kk) (hph : 0 < ph)
    (hne : 2 * deriv (fun x ↦ 2 * kk * (ph ^ 2 - x ^ 2)) ph ≠ 0) :
    (-(2 * kk * ph ^ 2 + 4 * kk * ph ^ 2)) / (2 * deriv (fun x ↦ 2 * kk * (ph ^ 2 - x ^ 2)) ph) = 3 * ph / 4 := by
  have hder : HasDerivAt (fun x ↦ 2 * kk * (ph ^ 2 - x ^ 2)) _ ph :=
    (((hasDerivAt_id' _).fun_pow 2).const_sub (ph ^ 2)).const_mul (2 * kk)
  rw [hder.deriv]
  field_simp
  ring

end MeanDriftAndVarianceCoefficientFor
